import Mathlib

/-!
# Large-momentum coefficients of the 4f spin–orbit splitting in a Dirac model

The 4f levels j = 5/2 and j = 7/2 of an atom such as Au are modelled with one large radial function P(r) ∝ r⁴e^(−ζr) and kinetically balanced small functions, in the field of a point nucleus screened by a fixed core. Each level is the upper eigenvalue of a 2×2 Dirac matrix. Their splitting W = E(7/2) − E(5/2) is taken as given:

W/mc² = √(1 + y²) + gy − √((1 + gy)² + y²).

Here y = ħζ/mc is the dimensionless momentum, and g = αZ_so/12 > 0 is the field strength, with α the fine-structure constant and Z_so the screened nuclear charge for spin–orbit coupling. With u = 1/y, the scaled splitting W/(mc²y) becomes

f(u) = √(1 + u²) + g − √((u + g)² + 1).

Large momentum at fixed g corresponds to u near 0.
-/

open Real

namespace LargeMomentumCoefficientsOfTheF

/-- At u = 0 the scaled splitting f equals 1 + g − √(1 + g²), the coefficient of y in W/mc² at large momentum. -/
theorem scaled_splitting_at_zero_inverse_momentum (g : ℝ) (hg : 0 < g) :
    √(1 + 0 ^ 2) + g - √((0 + g) ^ 2 + 1) = 1 + g - √(1 + g ^ 2) := by
  ring

/-- The derivative of the scaled splitting f with respect to the inverse momentum u at u = 0 is −g/√(1 + g²), the constant term of W/mc² at large momentum. -/
theorem scaled_splitting_deriv_at_zero_inverse_momentum (g : ℝ) (hg : 0 < g) :
    deriv (fun u ↦ √(1 + u ^ 2) + g - √((u + g) ^ 2 + 1)) 0 = (-g) / √(1 + g ^ 2) := by
  have hder : HasDerivAt (fun u ↦ √(1 + u ^ 2) + g - √((u + g) ^ 2 + 1)) _ 0 :=
    (((((hasDerivAt_id' _).fun_pow 2).const_add 1).sqrt (by positivity)).add_const g).fun_sub (((((hasDerivAt_id' _).add_const g).fun_pow 2).add_const 1).sqrt (by positivity))
  rw [hder.deriv]
  ring

end LargeMomentumCoefficientsOfTheF
